import Mathlib

/-!
# Kondo magnetoresistance of a dilute alloy: running coupling, high-field and low-field identities

Independent impurity spins scatter conduction electrons in Born order, weakly compared with other defects. The coupling ρJ runs as j = 1/ln(E/k_BT_K), with cutoff E stopped at max(k_BT, gμ_BB).

Here rh is the density of states ρ per site and spin, Js the antiferromagnetic exchange J, ci the impurity fraction, hb is ħ, 10·Ds is the cutoff E, and Tks is the Kondo energy k_BT_K.

For spin 1/2 at high fields, the resistivity is R₀ + C/ln²(B/B_K), with constant R₀ and C, and B_K = k_BT_K/(gμ_B). Fields B₁ < B₂ < B₃ in geometric progression give resistivities R₁, R₂, R₃; Ls = ln(B₂/B_K) and ls = ln(B₂/B₁).

For x = gμ_BB/(k_BT) ≤ 1, the exchange resistivity R − R₀ drops from its zero-field value by the fraction y = (2/3)(1 − x/sinh x).
-/

open Real

namespace KondoMagnetoresistanceOfADiluteAlloy

/-- The prefactor (2π/ħ)·ci·ρJ²/4 of the Born exchange rate, divided by the unitarity rate 2·ci/(πħρ), equals π²(ρJ)²/4. -/
theorem born_rate_prefactor_over_unitarity_rate (rh Js ci hb : ℝ) (hrh : 0 < rh) (hJs : 0 < Js) (hci : 0 < ci) (hhb : 0 < hb) :
    2 * π / hb * ci * rh * Js ^ 2 / 4 / (2 * ci / (π * hb * rh)) = π ^ 2 * (rh * Js) ^ 2 / 4 := by
  field_simp

/-- Wherever the logarithm is nonzero, the running coupling j = 1/ln(10·Ds/Tks) satisfies the one-loop scaling equation Ds·dj/dDs = −j². -/
theorem running_coupling_solves_one_loop_scaling (Ds Tks : ℝ) (hDs : 0 < Ds) (hTks : 0 < Tks) (hne : log (10 * Ds / Tks) ≠ 0)
    (hne1 : (log (10 * Ds / Tks)) ^ 2 ≠ 0) :
    Ds * deriv (fun Ds ↦ 1 / log (10 * Ds / Tks)) Ds = (-1) / (log (10 * Ds / Tks)) ^ 2 := by
  have hder : HasDerivAt (fun Ds ↦ 1 / log (10 * Ds / Tks)) _ Ds :=
    (hasDerivAt_const _ 1).fun_div ((((hasDerivAt_id' _).const_mul 10).div_const Tks).log (by positivity)) hne
  rw [hder.deriv]
  field_simp
  ring

/-- The difference 1/(Ls − ls)² − 1/(Ls + ls)², which is (R₁ − R₃)/C in the high-field form, equals 4·ls·Ls/(Ls² − ls²)² for positive, unequal Ls and ls. -/
theorem high_field_outer_resistivity_difference (Ls ls : ℝ) (hLs : 0 < Ls) (hls : 0 < ls) (hne : (Ls - ls) ^ 2 ≠ 0)
    (hne1 : (Ls ^ 2 - ls ^ 2) ^ 2 ≠ 0) :
    1 / (Ls - ls) ^ 2 - 1 / (Ls + ls) ^ 2 = 4 * ls * Ls / (Ls ^ 2 - ls ^ 2) ^ 2 := by
  grind

/-- For x > 0, the factor 1 − x/sinh x of the relative resistivity drop y has the logarithmic slope d ln(1 − x/sinh x)/d ln x = x(x cosh x − sinh x)/[sinh x·(sinh x − x)]. -/
theorem log_slope_of_low_field_resistivity_drop (x : ℝ) (hx : 0 < x) (hne : 1 - x / sinh x ≠ 0) (hne1 : sinh x * (sinh x - x) ≠ 0) :
    x * deriv (fun x ↦ 1 - x / sinh x) x / (1 - x / sinh x) = x * (x * cosh x - sinh x) / (sinh x * (sinh x - x)) := by
  have hder : HasDerivAt (fun x ↦ 1 - x / sinh x) _ x :=
    ((hasDerivAt_id' _).fun_div (hasDerivAt_id' _).sinh (by positivity)).const_sub 1
  rw [hder.deriv]
  field_simp
  ring

end KondoMagnetoresistanceOfADiluteAlloy
